import Mathlib

/-!
# Two rigid diatomic molecules: Mayer function and site distances

Two rigid diatomic molecules interact through site–site pair potentials. Their site–site correlation function refers to one root site on each molecule, 1 and 2, with partner sites 1′ and 2′. The Mayer functions exp(−u) − 1, with u the potential in units of the thermal energy, are f0 for the pair 12, fl for 1′2, fr for 12′ and fb for 1′2′. In the low-density limit, each product of them is a diagram, in which any partner that is touched is also joined to its root. A node is a partner site through which every path between the roots passes.

For the geometry, root 1 is at the origin and root 2 at (0, 0, rz). The bond vectors from the roots to their partners are L₁ = (p1, p2, p3) and L₂ = (w1, w2, w3). All variables are real numbers.
-/

open Real

namespace TwoRigidDiatomicMoleculesMayerFunction

/-- The Mayer function of the two molecules, (1 + f0)(1 + fl)(1 + fr)(1 + fb) − 1, equals the ten node-free products, grouped as f0 + f0·fl + f0·fr + (1 + f0)·fl·fr·(1 + fb) + f0·fb·(1 + fl + fr), plus the five terms with nodes, fl + fr + fb + fb·fl + fb·fr. -/
theorem molecular_mayer_function_expansion (f0 fl fr fb : ℝ) :
    (1 + f0) * (1 + fl) * (1 + fr) * (1 + fb) - 1 = f0 + f0 * fl + f0 * fr + (1 + f0) * fl * fr * (1 + fb) + f0 * fb * (1 + fl + fr) + fl + fr + fb + fb * fl + fb * fr := by
  ring

/-- The squared distance between the two partner sites is r(1′2′)² = r(1′2)² + r(12′)² − rz² − 2 L₁·L₂, where r(1′2) and r(12′) are the distances from each partner to the root of the other molecule. -/
theorem partner_distance_sq_from_cross_distances (p1 p2 p3 w1 w2 w3 rz : ℝ) :
    (w1 - p1) ^ 2 + (w2 - p2) ^ 2 + (rz + w3 - p3) ^ 2 = p1 ^ 2 + p2 ^ 2 + (rz - p3) ^ 2 + (w1 ^ 2 + w2 ^ 2 + (rz + w3) ^ 2) - rz ^ 2 - 2 * (p1 * w1 + p2 * w2 + p3 * w3) := by
  ring

end TwoRigidDiatomicMoleculesMayerFunction
